import Mathlib

/-!
# Gas atoms dissolved in a solid: host chemical potential and solubility ceiling

A solid M dissolves an ideal gas X₂ as single atoms by Sieverts' law and can form a pure compound with b atoms of X per formula unit. The solution holds n moles of X atoms in m moles of M. At fixed temperature T, n·(log(n/m) − 1) is its Gibbs energy divided by RT, without the terms linear in n and m.

For nearly pure M, the content of X at coexistence with the compound is the ceiling x_sat, in X atoms per M atom. With u = 1/T, its logarithm is −(hs·u − ss) + (hf·u − sf)/b. Here hs and ss are the standard enthalpy and entropy of solution from the gas per mole of X atoms, and hf and sf those of formation per mole of formula units, all divided by R and taken as constant.
-/

open Real

namespace GasAtomsDissolvedInASolid

/-- At a fixed amount of dissolved X, the derivative of the nonlinear part of the solution's Gibbs energy, divided by RT, with respect to the amount of M is minus the ratio of X to M. -/
theorem deriv_solution_gibbs_energy_wrt_host_amount (n m : ℝ) (hn : 0 < n) (hm : 0 < m) :
    deriv (fun m ↦ n * (log (n / m) - 1)) m = (-n) / m := by
  have hder : HasDerivAt (fun m ↦ n * (log (n / m) - 1)) _ m :=
    ((((hasDerivAt_const _ n).fun_div (hasDerivAt_id' _) (by positivity)).log (by positivity)).sub_const 1).const_mul n
  rw [hder.deriv]
  field_simp
  ring

/-- The derivative of the logarithm of the ceiling with respect to inverse temperature is minus the difference between the enthalpy of solution and the enthalpy of formation per X atom of the compound, both divided by R. -/
theorem deriv_log_solubility_ceiling_wrt_inverse_temperature (b u hs ss hf sf : ℝ) (hb : 0 < b) :
    deriv (fun u ↦ (-(hs * u - ss)) + (hf * u - sf) / b) u = -(hs - hf / b) := by
  have hder : HasDerivAt (fun u ↦ (-(hs * u - ss)) + (hf * u - sf) / b) _ u :=
    (((hasDerivAt_id' _).const_mul hs).sub_const ss).fun_neg.fun_add ((((hasDerivAt_id' _).const_mul hf).sub_const sf).div_const b)
  rw [hder.deriv]
  ring

end GasAtomsDissolvedInASolid
